import Mathlib

/-!
# Kirkwood–Buff integrals, partial molar volumes and stability of a model binary liquid

A binary liquid modelling water (1) and 1-propanol (2) has mole fractions 1−y and y, molar volume us and stability factor Ds = 1+y·∂lnγ₂/∂y (γ₂: activity coefficient). The inversion formulas for the molar Kirkwood–Buff integrals Gs11, Gs22, Gs12 are premises. There U1, U2 are partial molar volumes and Ks = RTκ (κ: isothermal compressibility). Ls is the volume us/((1−y)·y·Ds), and dd is an increase of Ds.

In the volume derivatives, U1, U2 are instead the pure liquids' molar volumes at the reference pressure P₀, ma and mb are the amounts of components 1 and 2, and ww is the excess volume coefficient. The molar excess Gibbs energy is RT·y(1−y)[aa+bb(1−2y)], with interaction parameter aa and asymmetry bb; the formula for its stability factor Dsym is a premise. In the pressure derivative, z = P−P₀ and Ks is κ itself.
-/

open Real

namespace KirkwoodBuffIntegralsPartialMolarVolumes

/-- The inversion formula for the like integral of component 1 can be written Gs11 = Ks − us/(1−y) + φ₂²·Ls, where φ₂ = y·U2/us is the volume fraction of component 2. -/
theorem g11_in_terms_of_volume_fraction (y U1 U2 Ks Ds us Gs11 Ls : ℝ) (hy : 0 < y) (hU1 : 0 < U1) (hU2 : 0 < U2) (hKs : 0 < Ks)
    (hDs : 0 < Ds) (hne : 1 - y ≠ 0) (hne1 : (1 - y) * us * Ds ≠ 0)
    (hne2 : (1 - y) * y * Ds ≠ 0) (hne3 : us ≠ 0) (eus : us = (1 - y) * U1 + y * U2)
    (eGs11 : Gs11 = Ks - us / (1 - y) + y * U2 ^ 2 / ((1 - y) * us * Ds))
    (eLs : Ls = us / ((1 - y) * y * Ds)) :
    Gs11 = Ks - us / (1 - y) + (y * U2 / us) ^ 2 * Ls := by
  subst eLs eGs11 eus
  field_simp

/-- The inversion formula for the like integral of component 2 can be written Gs22 = Ks − us/y + φ₁²·Ls, where φ₁ = (1−y)·U1/us is the volume fraction of component 1. -/
theorem g22_in_terms_of_volume_fraction (y U1 U2 Ks Ds us Gs22 Ls : ℝ) (hy : 0 < y) (hU1 : 0 < U1) (hU2 : 0 < U2) (hKs : 0 < Ks)
    (hDs : 0 < Ds) (hne : y * us * Ds ≠ 0) (hne1 : (1 - y) * y * Ds ≠ 0) (hne2 : us ≠ 0)
    (eus : us = (1 - y) * U1 + y * U2)
    (eGs22 : Gs22 = Ks - us / y + (1 - y) * U1 ^ 2 / (y * us * Ds))
    (eLs : Ls = us / ((1 - y) * y * Ds)) :
    Gs22 = Ks - us / y + ((1 - y) * U1 / us) ^ 2 * Ls := by
  subst eLs eGs22 eus
  field_simp

/-- The inversion formula for the unlike integral can be written Gs12 = Ks − φ₁·φ₂·Ls, with the volume fractions φ₁ = (1−y)·U1/us and φ₂ = y·U2/us. -/
theorem g12_in_terms_of_volume_fractions (y U1 U2 Ks Ds us Gs12 Ls : ℝ) (hy : 0 < y) (hU1 : 0 < U1) (hU2 : 0 < U2) (hKs : 0 < Ks)
    (hDs : 0 < Ds) (hne : us * Ds ≠ 0) (hne1 : (1 - y) * y * Ds ≠ 0) (hne2 : us ≠ 0)
    (eus : us = (1 - y) * U1 + y * U2) (eGs12 : Gs12 = Ks - U1 * U2 / (us * Ds))
    (eLs : Ls = us / ((1 - y) * y * Ds)) :
    Gs12 = Ks - (1 - y) * U1 / us * (y * U2 / us) * Ls := by
  subst eLs eGs12 eus
  grind

/-- For positive ww, the derivative of the model's total volume at P₀ with respect to the amount of component 1, taken at amounts 1−y and y, is U1 + ww·y². -/
theorem partial_molar_volume_of_component_one (y U1 U2 ww : ℝ) (hy : 0 < y) (hU1 : 0 < U1) (hU2 : 0 < U2) (hww : 0 < ww)
    (hne : 1 - y + y ≠ 0) :
    deriv (fun ma ↦ ma * U1 + y * U2 + ww * ma * y / (ma + y)) (1 - y) = U1 + ww * y ^ 2 := by
  have hder : HasDerivAt (fun ma ↦ ma * U1 + y * U2 + ww * ma * y / (ma + y)) _ (1 - y) :=
    (((hasDerivAt_id' _).mul_const U1).add_const (y * U2)).fun_add ((((hasDerivAt_id' _).const_mul ww).mul_const y).fun_div ((hasDerivAt_id' _).add_const y) (by positivity))
  rw [hder.deriv]
  ring

/-- For positive ww, the derivative of the model's total volume at P₀ with respect to the amount of component 2, taken at amounts 1−y and y, is U2 + ww·(1−y)². -/
theorem partial_molar_volume_of_component_two (y U1 U2 ww : ℝ) (hy : 0 < y) (hU1 : 0 < U1) (hU2 : 0 < U2) (hww : 0 < ww)
    (hne : 1 - y + y ≠ 0) :
    deriv (fun mb ↦ (1 - y) * U1 + mb * U2 + ww * (1 - y) * mb / (1 - y + mb)) y = U2 + ww * (1 - y) ^ 2 := by
  have hder : HasDerivAt (fun mb ↦ (1 - y) * U1 + mb * U2 + ww * (1 - y) * mb / (1 - y + mb)) _ y :=
    (((hasDerivAt_id' _).mul_const U2).const_add ((1 - y) * U1)).fun_add (((hasDerivAt_id' _).const_mul (ww * (1 - y))).fun_div ((hasDerivAt_id' _).const_add (1 - y)) (by positivity))
  rw [hder.deriv]
  ring

/-- For positive ww and compressibility Ks, the term ww·(1 − exp(−Ks·z))/Ks, which is the pressure-dependent part of RT·aa in the model, has the derivative ww·exp(−Ks·z) with respect to the pressure difference z. -/
theorem pressure_derivative_of_interaction_term (Ks ww z : ℝ) (hKs : 0 < Ks) (hww : 0 < ww) :
    deriv (fun z ↦ ww * (1 - exp ((-Ks) * z)) / Ks) z = ww * exp ((-Ks) * z) := by
  have hder : HasDerivAt (fun z ↦ ww * (1 - exp ((-Ks) * z)) / Ks) _ z :=
    ((((hasDerivAt_id' _).const_mul (-Ks)).exp.const_sub 1).const_mul ww).div_const Ks
  rw [hder.deriv]
  field_simp

/-- For positive aa and bb, the stability factor Dsym = 1 − y(1−y)[2aa + 6bb(1−2y)] equals 2y(1−y)(aₛ − aa), where aₛ = 1/(2y(1−y)) − 3bb(1−2y) is the spinodal value of the interaction parameter. -/
theorem stability_factor_proportional_to_distance_from_spinodal (y aa bb Dsym : ℝ) (hy : 0 < y) (haa : 0 < aa) (hbb : 0 < bb) (hne : 2 * y * (1 - y) ≠ 0)
    (eDsym : Dsym = 1 - y * (1 - y) * (2 * aa + 6 * bb * (1 - 2 * y))) :
    Dsym = 2 * y * (1 - y) * (1 / (2 * y * (1 - y)) - 3 * bb * (1 - 2 * y) - aa) := by
  subst eDsym
  grind

end KirkwoodBuffIntegralsPartialMolarVolumes
